import Mathlib

/-!
# Nucleation barrier of a coherent faceted pyramid

A coherent, isolated pyramid of fixed shape and composition forms on a substrate covered by a flat strained film of the same alloy. Elasticity is linear, surface energies per area are constant, and edges cost nothing.

For material drawn from the film, the pyramid's energy relative to the film is A·L² − B·L³. Here L is the side of the square base, A·L² is the surface energy of the facets minus that of the film surface they replace, and B·L³ is the elastic energy released.

For material supplied by adatoms, the energy of a pyramid of volume V relative to them is p·V^(2/3) − (k·e² + g)·V. Here p·V^(2/3) is the same surface cost, e is the magnitude of the film's in-plane misfit strain, k·e² is the elastic energy released per volume, and g is the adatoms' excess free energy over the film per volume of solid.
-/

open Real

namespace NucleationBarrierOfACoherentFaceted

/-- The energy A·L² − B·L³ of a pyramid with base side L differs from the barrier value 4A³/(27B²) by exactly B·(L − 2A/(3B))²·(L + A/(3B)), the barrier value minus the energy. -/
theorem barrier_sub_pyramid_energy (L A B : ℝ) (hL : 0 < L) (hA : 0 < A) (hB : 0 < B) :
    4 * A ^ 3 / (27 * B ^ 2) - L ^ 2 * (A - B * L) = B * (L - 2 * A / (3 * B)) ^ 2 * (L + A / (3 * B)) := by
  field_simp
  ring

/-- With adatoms as the source and p, k and g held constant, the derivative of the logarithm of the barrier 4p³/(27(k·e² + g)²) with respect to ln e, written as e times its derivative with respect to e, is −4k·e²/(k·e² + g). -/
theorem barrier_misfit_local_exponent (p k e g : ℝ) (hp : 0 < p) (hk : 0 < k) (he : 0 < e) (hg : 0 < g) :
    e * deriv (fun e ↦ log (4 * p ^ 3 / (27 * (k * e ^ 2 + g) ^ 2))) e = (-4) * k * e ^ 2 / (k * e ^ 2 + g) := by
  have hder : HasDerivAt (fun e ↦ log (4 * p ^ 3 / (27 * (k * e ^ 2 + g) ^ 2))) _ e :=
    ((hasDerivAt_const _ (4 * p ^ 3)).fun_div ((((((hasDerivAt_id' _).fun_pow 2).const_mul k).add_const g).fun_pow 2).const_mul 27) (by positivity)).log (by positivity)
  rw [hder.deriv]
  field_simp
  ring

end NucleationBarrierOfACoherentFaceted
